import Mathlib

/-!
# Trap occupation and steady rate in two-step trap-assisted tunnelling

An electron crosses the barrier under a reverse-biased Schottky gate in two independent tunnelling steps, stopping on a trap that holds at most one electron. The trap level lies at the Fermi level of the metal. At zero temperature the metal states are taken as full and the conduction-band states of the semiconductor as empty, so there is no return to the metal and no capture from the band.

G1 is the rate at which an empty trap fills from the metal, and G2 is the rate at which a full trap empties into the band; both are positive constants. The probability p that the trap is occupied then obeys the rate equation dp/dt = G1(1 − p) − G2·p, where t is time. The steady occupation is G1/(G1 + G2), and w is the occupation probability at t = 0.
-/

open Real

namespace TrapOccupationAndSteadyRateIn

/-- For positive initial occupation w and times t > 0, the occupation p(t) = G1/(G1 + G2) + (w − G1/(G1 + G2))·exp(−(G1 + G2)t) satisfies the rate equation dp/dt = G1(1 − p) − G2·p. -/
theorem relaxing_occupation_solves_rate_equation (G1 G2 t w : ℝ) (hG1 : 0 < G1) (hG2 : 0 < G2) (ht : 0 < t) (hw : 0 < w) :
    deriv (fun t ↦ G1 / (G1 + G2) + (w - G1 / (G1 + G2)) * exp ((-(G1 + G2)) * t)) t = G1 * (1 - (G1 / (G1 + G2) + (w - G1 / (G1 + G2)) * exp ((-(G1 + G2)) * t))) - G2 * (G1 / (G1 + G2) + (w - G1 / (G1 + G2)) * exp ((-(G1 + G2)) * t)) := by
  have hder : HasDerivAt (fun t ↦ G1 / (G1 + G2) + (w - G1 / (G1 + G2)) * exp ((-(G1 + G2)) * t)) _ t :=
    (((hasDerivAt_id' _).const_mul (-(G1 + G2))).exp.const_mul (w - G1 / (G1 + G2))).const_add (G1 / (G1 + G2))
  rw [hder.deriv]
  field_simp
  ring

/-- The steady two-step rate, the emptying rate G2 times the steady occupation G1/(G1 + G2), equals the reciprocal of the sum of the mean waiting times 1/G1 for filling and 1/G2 for emptying. -/
theorem steady_rate_eq_inverse_sum_of_waiting_times (G1 G2 : ℝ) (hG1 : 0 < G1) (hG2 : 0 < G2) :
    G2 * G1 / (G1 + G2) = 1 / (1 / G1 + 1 / G2) := by
  field_simp
  ring

end TrapOccupationAndSteadyRateIn
